import Mathlib

/-!
# Fuchs–Sondheimer transport in a thin metal film with one ideal face

A metal film of thickness D carries current in a uniform in-plane electric field. The face at depth z = 0 reflects all electrons specularly; the face at z = D reflects a fraction P specularly, independent of angle, and the rest leave in equilibrium. The electrons form a degenerate gas with a spherical Fermi surface, one relaxation time and mean free path L. The linearised Boltzmann equation reduces to ±L·u·∂φ/∂z + φ = 1, where φ is the share of the bulk response carried by electrons with direction cosine ±u to the z axis (u > 0). A and B are the deficits 1 − φ of upward electrons at z = 0 and of downward electrons at z = D. Further, s = exp(−D/(L·u)). The current loss at given u is 1 − φ averaged over depth and both directions.
-/

open Real

namespace FuchsSondheimerTransportInAThin

/-- For electrons moving away from the ideal face, the profile φ(z) = 1 − A·exp(−z/(L·u)) satisfies L·u·dφ/dz + φ = 1, for positive u, z, L and A. -/
theorem upward_profile_solves_transport_equation (u z L A : ℝ) (hu : 0 < u) (hz : 0 < z) (hL : 0 < L) (hA : 0 < A) :
    L * u * deriv (fun z ↦ 1 - A * exp ((-z) / (L * u))) z + 1 - A * exp ((-z) / (L * u)) = 1 := by
  have hder : HasDerivAt (fun z ↦ 1 - A * exp ((-z) / (L * u))) _ z :=
    (((hasDerivAt_id' _).fun_neg.div_const (L * u)).exp.const_mul A).const_sub 1
  rw [hder.deriv]
  field_simp
  ring

/-- For electrons moving towards the ideal face, with direction cosine −u, the profile φ(z) = 1 − B·exp(−(D − z)/(L·u)) satisfies −L·u·dφ/dz + φ = 1, for positive u, z, L, D and B. -/
theorem downward_profile_solves_transport_equation (u z L D B : ℝ) (hu : 0 < u) (hz : 0 < z) (hL : 0 < L) (hD : 0 < D) (hB : 0 < B) :
    (-L) * u * deriv (fun z ↦ 1 - B * exp ((-(D - z)) / (L * u))) z + 1 - B * exp ((-(D - z)) / (L * u)) = 1 := by
  have hder : HasDerivAt (fun z ↦ 1 - B * exp ((-(D - z)) / (L * u))) _ z :=
    ((((hasDerivAt_id' _).const_sub D).fun_neg.div_const (L * u)).exp.const_mul B).const_sub 1
  rw [hder.deriv]
  field_simp
  ring

/-- The expression (1 + s)(1 − s(1 + P)/2)/(1 − P·s²) is the ratio, at given u, of the film's current loss to that of an equally thick film with the mean specularity (1 + P)/2 on both faces. For positive s and P with 1 − P·s² ≠ 0, it equals 1 + (1 − P)·s·(1 − s)/(2(1 − P·s²)). -/
theorem loss_ratio_to_mean_specularity_film_eq_one_add_correction (s P : ℝ) (hs : 0 < s) (hP : 0 < P) (hne : 1 - P * s ^ 2 ≠ 0)
    (hne1 : 2 * (1 - P * s ^ 2) ≠ 0) :
    (1 + s) * (1 - (1 + P) / 2 * s) / (1 - P * s ^ 2) = 1 + (1 - P) * s * (1 - s) / (2 * (1 - P * s ^ 2)) := by
  grind

end FuchsSondheimerTransportInAThin
